import Mathlib

/-!
# Seam width in a trench filled by surface deposition

A long slot-shaped trench of depth L and initial width w is filled by a first-order surface reaction. Its rate constant is k = b·v/4, where b is the small reaction probability per wall collision and v the mean molecular speed. The gas moves by Knudsen diffusion with diffusivity (2/3)·v times the local width, so initially D₀ = (2/3)·v·w. The initial modulus p > 0 is given by p² = 2kL²/(wD₀).

The seam width is the width at the bottom when the mouth closes. Two upper bounds on seam width divided by w are taken as given, for any mouth width s·w passed during closure (0 < s ≤ 1): s + (p²/2)(1/s − 1) for Knudsen diffusion, and s + (p²/2)·log(1/s) for a diffusivity artificially held at D₀. Here log is the natural logarithm.
-/

open Real

namespace SeamWidthInATrenchFilled

/-- For a diffusivity held at D₀, the upper bound on the seam width divided by w, taken at s = p²/2, equals (p²/2)(1 + log(2/p²)). -/
theorem constant_diffusivity_seam_bound_at_half_sq_modulus (p : ℝ) (hp : 0 < p) :
    p ^ 2 / 2 + p ^ 2 / 2 * log (1 / (p ^ 2 / 2)) = p ^ 2 / 2 * (1 + log (2 / p ^ 2)) := by
  ring

/-- For Knudsen diffusion, the upper bound on the seam width divided by w, taken at s = p/√2, equals √2·p − p²/2. -/
theorem knudsen_seam_bound_at_modulus_div_sqrt_two (p : ℝ) (hp : 0 < p) :
    p / √2 + p ^ 2 / 2 * (1 / (p / √2) - 1) = √2 * p - p ^ 2 / 2 := by
  grind

end SeamWidthInATrenchFilled
